import Mathlib

/-!
# Growth stress in polycrystalline films: growth rate, temperature and current density

A polycrystalline film grows at rate Rg with constant grain size Lg. Each new grain-boundary segment relaxes from a tensile toward a compressive stress by linear atom exchange with the surface, until it is covered. The fraction exp(−x) of the stress difference then remains, with x = kap·Mb·Om·Ds/(kT·Lg·Rg). Here kap is the dimensionless exchange coefficient, Ds the surface diffusivity, Mb the biaxial modulus, Om the atomic volume and kT the thermal energy.

In the growth-rate theorem, B is the growth rate at which x = 1. In the temperature theorem, y is the thermal energy and B the activation energy of kap·Ds; x is then proportional to exp(−B/y)/y, all else being fixed. For nickel electrodeposited from Ni²⁺ with all charge reducing ions to metal, jc is the magnitude of the current density, q the elementary charge and jc·Om/(2q) the growth rate.
-/

open Real

namespace GrowthStressInPolycrystallineFilmsGrowth

/-- The derivative of the remaining stress fraction exp(−x) with respect to the logarithm of the growth rate is x·exp(−x), where x = B/Rg. -/
theorem remaining_stress_fraction_log_growth_rate_derivative (Rg B : ℝ) (hRg : 0 < Rg) (hB : 0 < B) :
    Rg * deriv (fun Rg ↦ exp ((-B) / Rg)) Rg = B / Rg * exp ((-B) / Rg) := by
  have hder : HasDerivAt (fun Rg ↦ exp ((-B) / Rg)) _ Rg :=
    ((hasDerivAt_const _ (-B)).fun_div (hasDerivAt_id' _) (by positivity)).exp
  rw [hder.deriv]
  field_simp
  ring

/-- For thermally activated exchange, the derivative of ln x with respect to the logarithm of the thermal energy is the ratio of activation energy to thermal energy, minus one. -/
theorem relaxation_exponent_log_temperature_derivative (y B : ℝ) (hy : 0 < y) (hB : 0 < B) :
    y * deriv (fun y ↦ log (exp ((-B) / y) / y)) y = B / y - 1 := by
  have hder : HasDerivAt (fun y ↦ log (exp ((-B) / y) / y)) _ y :=
    (((hasDerivAt_const _ (-B)).fun_div (hasDerivAt_id' _) (by positivity)).exp.fun_div (hasDerivAt_id' _) (by positivity)).log (by positivity)
  rw [hder.deriv]
  field_simp
  ring

/-- With the growth rate of nickel expressed through the current density, the relaxation exponent x equals 2·q·kap·Ds·Mb/(kT·Lg·jc), in which the atomic volume no longer appears. -/
theorem relaxation_exponent_from_current_density (kap Ds Mb Om kT Lg jc q : ℝ) (hkap : 0 < kap) (hDs : 0 < Ds) (hMb : 0 < Mb)
    (hOm : 0 < Om) (hkT : 0 < kT) (hLg : 0 < Lg) (hjc : 0 < jc) (hq : 0 < q) :
    kap * Mb * Om * Ds / (kT * Lg * (jc * Om / (2 * q))) = 2 * q * kap * Ds * Mb / (kT * Lg * jc) := by
  field_simp

end GrowthStressInPolycrystallineFilmsGrowth
